import Mathlib

/-!
# Error rate of a decision-feedback receiver as a two-state Markov chain

A receiver with a one-tap decision-feedback equaliser decides independent, equally likely symbols ±1 in independent Gaussian noise. Its errors form a two-state Markov chain: p is the probability of an error after a right decision, q that after a wrong one, and Pst = p/(1 + p − q) is the stationary error rate. The theorems take this formula as a premise, with p and q positive and the denominators nonzero.

For a long record of N decisions with N·Pst errors, the estimates of p and q are uncorrelated, with variances p(1 − p)/(N(1 − Pst)) and q(1 − q)/(N·Pst). With λ = q − p, the variance of the error count is N·Pst(1 − Pst)(1 + λ)/(1 − λ). The two derivatives are those of p/(1 + p − q): ∂Pst/∂p at fixed q and ∂Pst/∂q at fixed p.
-/

open Real

namespace ErrorRateOfADecisionFeedback

/-- The error rate Pst = p/(1 + p − q) is a fixed point of the step from one decision to the next: p(1 − Pst) + q·Pst = Pst. -/
theorem stationary_error_rate_is_fixed_point (p q Pst : ℝ) (hp : 0 < p) (hq : 0 < q) (hne : 1 + p - q ≠ 0)
    (ePst : Pst = p / (1 + p - q)) :
    p * (1 - Pst) + q * Pst = Pst := by
  subst ePst
  field_simp
  ring

/-- The variances of the estimates of p and q, each multiplied by N and propagated to first order to the error rate, sum to (∂Pst/∂p)²·p(1 − p)/(1 − Pst) + (∂Pst/∂q)²·q(1 − q)/Pst. This sum equals Pst(1 − Pst)(1 + λ)/(1 − λ), with λ = q − p. -/
theorem propagated_error_rate_variance_closed_form (p q Pst : ℝ) (hp : 0 < p) (hq : 0 < q) (hne : 1 + p - q ≠ 0) (hne1 : 1 - Pst ≠ 0)
    (hne2 : Pst ≠ 0) (hne3 : 1 - q + p ≠ 0) (ePst : Pst = p / (1 + p - q)) :
    (deriv (fun p ↦ p / (1 + p - q)) p) ^ 2 * p * (1 - p) / (1 - Pst) + (deriv (fun q ↦ p / (1 + p - q)) q) ^ 2 * q * (1 - q) / Pst = Pst * (1 - Pst) * (1 + q - p) / (1 - q + p) := by
  subst ePst
  have hder1 : HasDerivAt (fun p ↦ p / (1 + p - q)) _ p :=
    (hasDerivAt_id' _).fun_div (((hasDerivAt_id' _).const_add 1).sub_const q) hne
  have hder2 : HasDerivAt (fun q ↦ p / (1 + p - q)) _ q :=
    (hasDerivAt_const _ p).fun_div ((hasDerivAt_id' _).const_sub (1 + p)) hne
  rw [hder1.deriv, hder2.deriv]
  field_simp
  ring

end ErrorRateOfADecisionFeedback
